import Mathlib

/-!
# Survival edge for dehydroxylation of an oxide with distributed barriers

Hydroxyls leave a heterogeneous oxide as water, 2 OH → H₂O + O, at constant temperature T and without readsorption. They form fixed pairs, each reacting independently with rate constant r = ν·exp(−E/kT). The barrier E varies between pairs but not with time, the prefactor ν is common to all, and k is Boltzmann's constant. The anneal time is written tt.

With this first-order loss, a pair survives with probability S = exp(−r·tt) = exp(−exp(−x)). Here x = (E − E₀)/kT is the dimensionless barrier measured from E₀ = kT·ln(ν·tt), the barrier at which r·tt = 1. As a function of x, S forms an edge rising from 0 to 1.

For comparison, second-order loss within each barrier class means dS/d(tt) = −r·S², with S the surviving fraction and r the rate constant of that class.
-/

open Real

namespace SurvivalEdgeForDehydroxylationOfAn

/-- The first-order survival probability exp(−exp(−x)) has derivative exp(−x − exp(−x)) with respect to the dimensionless barrier x. -/
theorem first_order_survival_edge_derivative (x : ℝ) :
    deriv (fun x ↦ exp (-exp (-x))) x = exp ((-x) - exp (-x)) := by
  have hder : HasDerivAt (fun x ↦ exp (-exp (-x))) _ x :=
    (hasDerivAt_id' _).fun_neg.exp.fun_neg.exp
  rw [hder.deriv]
  simp only [Real.exp_add, Real.exp_sub, Real.exp_neg]
  field_simp

/-- For a positive rate constant r and a positive time tt, the surviving fraction S = 1/(1 + r·tt) satisfies the second-order rate law dS/d(tt) = −r·S². -/
theorem hyperbolic_survival_obeys_second_order_rate_law (r tt : ℝ) (hr : 0 < r) (htt : 0 < tt) :
    deriv (fun tt ↦ 1 / (1 + r * tt)) tt = (-r) * (1 / (1 + r * tt)) ^ 2 := by
  have hder : HasDerivAt (fun tt ↦ 1 / (1 + r * tt)) _ tt :=
    (hasDerivAt_const _ 1).fun_div (((hasDerivAt_id' _).const_mul r).const_add 1) (by positivity)
  rw [hder.deriv]
  field_simp
  ring

end SurvivalEdgeForDehydroxylationOfAn
